import Mathlib

/-!
# The cubic cutoff tail of the embedded-atom density and pair functions

In an embedded-atom model of an fcc crystal, the density and pair functions depend on the strain x = r/rₑ − 1, where r is the nearest-neighbour distance and rₑ its equilibrium value. Divided by its equilibrium value, each function is taken to be exp(−k·x) up to the joining strain xa, with k its decay exponent. From xa to the cutoff strain xa + Dw it is the cubic tail

exp(−k·xa)·(1 − t)²·(1 + (2 − mk)·t).

Here Dw is the width of the tail in strain, t = (x − xa)/Dw is the reduced coordinate (0 at the join, 1 at the cutoff), and mk is a single symbol for the product k·Dw. The parameters k, Dw, xa and mk are positive. Beyond the cutoff the model function is zero; the derivatives below are those of the cubic polynomial itself.
-/

open Real

namespace TheCubicCutoffTailOfThe

/-- At the joining strain x = xa, the cubic tail equals exp(−k·xa), the value of the exponential there. -/
theorem cubic_tail_value_matches_exponential_at_join (k Dw xa : ℝ) (hk : 0 < k) (hDw : 0 < Dw) (hxa : 0 < xa) :
    exp ((-k) * xa) * (1 - (xa - xa) / Dw) ^ 2 * (1 + (2 - k * Dw) * (xa - xa) / Dw) = exp ((-k) * xa) := by
  ring

/-- At the joining strain x = xa, the derivative of the cubic tail with respect to x is −k·exp(−k·xa), the slope of the exponential there. -/
theorem cubic_tail_slope_matches_exponential_at_join (k Dw xa : ℝ) (hk : 0 < k) (hDw : 0 < Dw) (hxa : 0 < xa) :
    deriv (fun x ↦ exp ((-k) * xa) * (1 - (x - xa) / Dw) ^ 2 * (1 + (2 - k * Dw) * (x - xa) / Dw)) xa = (-k) * exp ((-k) * xa) := by
  have hder : HasDerivAt (fun x ↦ exp ((-k) * xa) * (1 - (x - xa) / Dw) ^ 2 * (1 + (2 - k * Dw) * (x - xa) / Dw)) _ xa :=
    ((((((hasDerivAt_id' _).sub_const xa).div_const Dw).const_sub 1).fun_pow 2).const_mul (exp ((-k) * xa))).fun_mul (((((hasDerivAt_id' _).sub_const xa).const_mul (2 - k * Dw)).div_const Dw).const_add 1)
  rw [hder.deriv]
  grind

/-- For positive strain x, the derivative of the cubic with respect to x is −(exp(−k·xa)/Dw)·(1 − t)·(k·Dw + 3·(2 − k·Dw)·t), where t = (x − xa)/Dw. -/
theorem cubic_tail_slope_in_strain (x k Dw xa : ℝ) (hx : 0 < x) (hk : 0 < k) (hDw : 0 < Dw) (hxa : 0 < xa) :
    deriv (fun x ↦ exp ((-k) * xa) * (1 - (x - xa) / Dw) ^ 2 * (1 + (2 - k * Dw) * (x - xa) / Dw)) x = (-exp ((-k) * xa)) / Dw * (1 - (x - xa) / Dw) * (k * Dw + 3 * (2 - k * Dw) * (x - xa) / Dw) := by
  have hder : HasDerivAt (fun x ↦ exp ((-k) * xa) * (1 - (x - xa) / Dw) ^ 2 * (1 + (2 - k * Dw) * (x - xa) / Dw)) _ x :=
    ((((((hasDerivAt_id' _).sub_const xa).div_const Dw).const_sub 1).fun_pow 2).const_mul (exp ((-k) * xa))).fun_mul (((((hasDerivAt_id' _).sub_const xa).const_mul (2 - k * Dw)).div_const Dw).const_add 1)
  rw [hder.deriv]
  ring

/-- For t > 0, the cubic without its prefactor exp(−k·xa) has the derivative −(1 − t)·(mk + 3·(2 − mk)·t) with respect to t. -/
theorem cubic_tail_slope_in_reduced_coordinate (t mk : ℝ) (ht : 0 < t) (hmk : 0 < mk) :
    deriv (fun t ↦ (1 - t) ^ 2 * (1 + (2 - mk) * t)) t = (-(1 - t)) * (mk + 3 * (2 - mk) * t) := by
  have hder : HasDerivAt (fun t ↦ (1 - t) ^ 2 * (1 + (2 - mk) * t)) _ t :=
    (((hasDerivAt_id' _).const_sub 1).fun_pow 2).fun_mul (((hasDerivAt_id' _).const_mul (2 - mk)).const_add 1)
  rw [hder.deriv]
  ring

/-- At the cutoff t = 1, the factor mk + 3·(2 − mk)·t in the slope of the cubic equals 6 − 2·mk. -/
theorem slope_linear_factor_at_cutoff (mk : ℝ) (hmk : 0 < mk) :
    mk + 3 * (2 - mk) * 1 = 6 - 2 * mk := by
  ring

end TheCubicCutoffTailOfThe
